import Mathlib

/-!
# Quadrature squeezing in the resonance fluorescence of a two-level atom

A two-level atom with spontaneous decay rate Γ and coherence decay rate γ (including pure dephasing) is driven with Rabi frequency Ω and detuning Δ. The saturation parameter is s = Ω²γ/[Γ(γ² + Δ²)]. The steady state of the Bloch equations is taken as given: excited population p = s/[2(1 + s)] and coherent fraction f = |⟨σ⟩|²/p = κ/(1 + s), where σ = |g⟩⟨e| and κ = Γ/(2γ). The quadrature X = (σ exp(iφ) + σ† exp(−iφ))/2, at local oscillator phase φ, has normally ordered variance V = p(1/2 − f cos²δ), where δ = φ + arg⟨σ⟩. Negative V means squeezing. The symbol q is κ cos²δ, which equals 1 without dephasing at δ = 0. Vf denotes the closed form s(1 + s − 2q)/[4(1 + s)²].
-/

open Real

namespace QuadratureSqueezingInTheResonanceFluorescence

/-- For positive s and q, the variance p(1/2 − f cos²δ), with p = s/[2(1 + s)] and f cos²δ = q/(1 + s), equals the closed form s(1 + s − 2q)/[4(1 + s)²]. -/
theorem normally_ordered_variance_closed_form (s q Vf : ℝ) (hs : 0 < s) (hq : 0 < q)
    (eVf : Vf = s * (1 + s - 2 * q) / (4 * (1 + s) ^ 2)) :
    s / (2 * (1 + s)) * (1 / 2 - q / (1 + s)) = Vf := by
  subst eVf
  field_simp
  ring

/-- For q = 1 (no dephasing and δ = 0), the closed form of the variance reduces to s(s − 1)/[4(1 + s)²]. -/
theorem variance_without_dephasing_at_aligned_phase (s : ℝ) (hs : 0 < s) :
    s * (1 + s - 2 * 1) / (4 * (1 + s) ^ 2) = s * (s - 1) / (4 * (1 + s) ^ 2) := by
  ring

/-- For q > 0, the closed form of the variance, evaluated at s = (2q − 1)/(2q + 1) with its denominator nonzero, equals −(2q − 1)²/(32q). -/
theorem variance_value_at_special_saturation (q : ℝ) (hq : 0 < q) (hne : 4 * (1 + (2 * q - 1) / (2 * q + 1)) ^ 2 ≠ 0) :
    (2 * q - 1) / (2 * q + 1) * (1 + (2 * q - 1) / (2 * q + 1) - 2 * q) / (4 * (1 + (2 * q - 1) / (2 * q + 1)) ^ 2) = (-(2 * q - 1) ^ 2) / (32 * q) := by
  field_simp
  ring

/-- At saturation s = 1/3, the closed form of the variance equals (2 − 3q)/32. -/
theorem variance_at_saturation_one_third (q : ℝ) (hq : 0 < q) :
    1 / 3 * (1 + 1 / 3 - 2 * q) / (4 * (1 + 1 / 3) ^ 2) = (2 - 3 * q) / 32 := by
  ring

end QuadratureSqueezingInTheResonanceFluorescence
